import Mathlib

/-!
# Poincaré–Bertrand partial fractions and error propagation for a van Kampen spectrum

The Poincaré–Bertrand formula interchanges principal-value integrals over tt and ss, with poles at tt = xx and ss = tt. It yields the norm of van Kampen modes in a collisionless, unmagnetised Maxwellian hydrogen plasma with fixed protons.

The following is taken as given. A small density ripple of wavenumber k has a phase-velocity spectrum with central value aa = 1/(√(2π)vₜ(1+κ)), second moment mm = vₜ²(1+κ) and Langmuir peak height p(κ)/vₜ. Here κ = ne²/(ε₀mk²vₜ²), for electron density n, mass m and temperature T. TS = 2π·aa²·mm² is the squared thermal speed vₜ² = k_BT/m.

With qs = d ln p/d ln(1+κ), relative errors ξ₁, ξ₂, ξ₃ in aa, mm and the peak height give, to first order, the logarithm of measured over predicted peak height as (1+2qs)ξ₁ + (1+qs)ξ₂ + ξ₃. The prediction uses aa and mm.
-/

open Real

namespace PoincarBertrandPartialFractionsAndError

/-- For pairwise distinct tt, ss and xx, the Poincaré–Bertrand kernel 1/((tt − xx)(ss − tt)) equals the difference 1/(tt − xx) − 1/(tt − ss) divided by ss − xx. -/
theorem partial_fractions_separate_two_poles (tt ss xx : ℝ) (hne : (tt - xx) * (ss - tt) ≠ 0) (hne1 : ss - xx ≠ 0)
    (hne2 : tt - xx ≠ 0) (hne3 : tt - ss ≠ 0) :
    1 / ((tt - xx) * (ss - tt)) = (1 / (tt - xx) - 1 / (tt - ss)) / (ss - xx) := by
  grind

/-- For positive aa and mm, the logarithmic derivative of the squared thermal speed TS = 2π·aa²·mm² with respect to the central value aa, at fixed second moment mm, is ∂ ln TS/∂ ln aa = 2. -/
theorem thermal_speed_sq_log_sensitivity_to_central_value_eq_two (aa mm TS : ℝ) (haa : 0 < aa) (hmm : 0 < mm) (eTS : TS = 2 * π * aa ^ 2 * mm ^ 2) :
    aa * deriv (fun aa ↦ 2 * π * aa ^ 2 * mm ^ 2) aa / TS = 2 := by
  subst eTS
  have hder : HasDerivAt (fun aa ↦ 2 * π * aa ^ 2 * mm ^ 2) _ aa :=
    (((hasDerivAt_id' _).fun_pow 2).const_mul (2 * π)).mul_const (mm ^ 2)
  rw [hder.deriv]
  field_simp
  ring

/-- For positive aa and mm, the logarithmic derivative of the squared thermal speed TS = 2π·aa²·mm² with respect to the second moment mm, at fixed central value aa, is ∂ ln TS/∂ ln mm = 2. -/
theorem thermal_speed_sq_log_sensitivity_to_second_moment_eq_two (aa mm TS : ℝ) (haa : 0 < aa) (hmm : 0 < mm) (eTS : TS = 2 * π * aa ^ 2 * mm ^ 2) :
    mm * deriv (fun mm ↦ 2 * π * aa ^ 2 * mm ^ 2) mm / TS = 2 := by
  subst eTS
  have hder : HasDerivAt (fun mm ↦ 2 * π * aa ^ 2 * mm ^ 2) _ mm :=
    ((hasDerivAt_id' _).fun_pow 2).const_mul (2 * π * aa ^ 2)
  rw [hder.deriv]
  field_simp
  ring

/-- For positive qs, the squares of the coefficients 1 + 2qs, 1 + qs and 1 of the three relative errors in the logarithm of measured over predicted peak height add up to 3 + 6qs + 5qs². -/
theorem peak_ratio_error_coefficients_sum_of_squares (qs : ℝ) (hqs : 0 < qs) :
    (1 + 2 * qs) ^ 2 + (1 + qs) ^ 2 + 1 = 3 + 6 * qs + 5 * qs ^ 2 := by
  ring

end PoincarBertrandPartialFractionsAndError
